import Mathlib

/-!
# Finite skin depth and the standing wave in a capacitive discharge

A plasma slab |z| < aa lies between two sheaths of width ss and perfectly conducting electrodes with gap L = 2aa + 2ss. Its lowest even TM mode has magnetic profile h(z) and radial wavenumber K. Matching at z = aa requires (κp/εp)·tanh(κp·aa) = −q·tanh(q·ss), where εp is the slab's relative permittivity, kz = ω/c, q² = K² − kz², κp² = K² + g² and g² = −kz²εp.

In the plasma g² = exp(iθ)/dd², with skin depth dd and ct = cos θ. The theorems take all variables real and positive, including q, g and a slab permittivity ee.

With k = kz·√(L/(2ss)), the infinite-skin-depth wavenumber, the relative centre-to-edge loss of ohmic power at small electrode radius r is approximately Λ₀(1 − η − χ), where Λ₀ = k²r²/2. Flux exclusion gives η = 2aa³·ct/(3L·dd²); radial current gives χ = aa²/(6k²dd⁴).
-/

open Real

namespace FiniteSkinDepthAndTheStanding

/-- The sheath profile h(z) = cosh(q(aa + ss − z)) has logarithmic derivative h′/h = −q·tanh(q·ss) at the plasma boundary z = aa. -/
theorem sheath_profile_log_derivative (q aa ss : ℝ) (hq : 0 < q) (haa : 0 < aa) (hss : 0 < ss) :
    deriv (fun z ↦ cosh (q * (aa + ss - z))) aa / cosh (q * (aa + ss - aa)) = (-q) * tanh (q * ss) := by
  have hder : HasDerivAt (fun z ↦ cosh (q * (aa + ss - z))) _ aa :=
    (((hasDerivAt_id' _).const_sub (aa + ss)).const_mul q).cosh
  rw [hder.deriv]
  simp only [Real.sinh_eq, Real.cosh_eq, Real.tanh_eq_sinh_div_cosh]
  field_simp
  ring

/-- For real positive g and εp = −g²/kz², the value K² = kz²(1 + tanh(g·aa)/(g·ss)) satisfies g·tanh(g·aa)/εp = −(K² − kz²)·ss, the matching condition with κp replaced by g and tanh(q·ss) by q·ss. -/
theorem skin_depth_wavenumber_satisfies_reduced_matching (g aa ss kz : ℝ) (hg : 0 < g) (haa : 0 < aa) (hss : 0 < ss) (hkz : 0 < kz)
    (hne : (-g ^ 2) / kz ^ 2 ≠ 0) :
    g * tanh (g * aa) / ((-g ^ 2) / kz ^ 2) = (-(kz ^ 2 * (1 + tanh (g * aa) / (g * ss)) - kz ^ 2)) * ss := by
  field_simp
  ring

/-- With the leading-order radial-current coefficient M = aa²/(3dd⁴), the term M·r²/4 that is subtracted from the centre-to-edge loss equals Λ₀·χ. -/
theorem radial_current_term_eq_base_loss_mul_chi (r k aa dd : ℝ) (hr : 0 < r) (hk : 0 < k) (haa : 0 < aa) (hdd : 0 < dd) :
    aa ^ 2 / (3 * dd ^ 4) * r ^ 2 / 4 = k ^ 2 * r ^ 2 / 2 * aa ^ 2 / (6 * k ^ 2 * dd ^ 4) := by
  field_simp
  ring

/-- The ratio of the radial-current correction to the flux-exclusion correction is χ/η = L/(4·aa·ct·k²·dd²), with L = 2aa + 2ss. -/
theorem ratio_of_radial_current_to_flux_exclusion_correction (k aa ss dd ct : ℝ) (hk : 0 < k) (haa : 0 < aa) (hss : 0 < ss) (hdd : 0 < dd)
    (hct : 0 < ct) :
    aa ^ 2 / (6 * k ^ 2 * dd ^ 4) / (2 * aa ^ 3 * ct / (3 * (2 * aa + 2 * ss) * dd ^ 2)) = (2 * aa + 2 * ss) / (4 * aa * ct * k ^ 2 * dd ^ 2) := by
  field_simp
  ring

/-- For a slab of real positive relative permittivity ee, the value K²/kz² = ((aa + ss)/ss)/(1 + aa/(ss·ee)) satisfies (K²/kz² − ee)·aa/ee = −(K²/kz² − 1)·ss, the matching condition with each tanh replaced by its argument. -/
theorem thin_layer_wavenumber_satisfies_linearized_matching (aa ss ee : ℝ) (haa : 0 < aa) (hss : 0 < ss) (hee : 0 < ee) :
    ((aa + ss) / ss / (1 + aa / (ss * ee)) - ee) * aa / ee = (-((aa + ss) / ss / (1 + aa / (ss * ee)) - 1)) * ss := by
  field_simp
  ring

end FiniteSkinDepthAndTheStanding
